import Mathlib

/-!
# Fluorine carry-over from a chamber wall into successive silicon nitride films

After a remote plasma clean, the chamber wall holds releasable fluorine while silicon nitride is deposited on one wafer after another under identical conditions. During a deposition, the wall loses fluorine by release into the gas (rate constant kr) and by burial under the growing coating (rate constant kb), and is resupplied at the constant rate sup per wall area. At time t after the deposition starts, sig is the number of releasable fluorine atoms per wall area; w0 is its starting value, winf = sup/ksym its steady value, and ksym = kr + kb.

A fixed fraction of the released fluorine enters the film. The mean fluorine contents r0, r1 and r2 (atoms per film volume) belong to the first three wafers after the clean. Here w is the steady content, v the excess of r0 over w, and q the factor by which this excess is multiplied from one wafer to the next.
-/

open Real

namespace FluorineCarryOverFromAChamber

/-- The exponential time course of the wall fluorine density satisfies the wall balance: its time derivative equals the resupply rate minus the total rate constant times the density. -/
theorem wall_fluorine_satisfies_balance (t kr kb sup w0 ksym winf sig : ℝ) (ht : 0 < t) (hkr : 0 < kr) (hkb : 0 < kb)
    (hsup : 0 < sup) (hw0 : 0 < w0) (eksym : ksym = kr + kb) (ewinf : winf = sup / ksym)
    (esig : sig = winf + (w0 - winf) * exp ((-ksym) * t)) :
    deriv (fun t ↦ sup / (kr + kb) + (w0 - sup / (kr + kb)) * exp ((-(kr + kb)) * t)) t = sup - ksym * sig := by
  subst esig ewinf eksym
  have hder : HasDerivAt (fun t ↦ sup / (kr + kb) + (w0 - sup / (kr + kb)) * exp ((-(kr + kb)) * t)) _ t :=
    (((hasDerivAt_id' _).const_mul (-(kr + kb))).exp.const_mul (w0 - sup / (kr + kb))).const_add (sup / (kr + kb))
  rw [hder.deriv]
  field_simp
  ring

/-- At t = 0, the exponential time course gives the starting wall density w0. -/
theorem wall_fluorine_initial_value (kr kb sup w0 : ℝ) (hkr : 0 < kr) (hkb : 0 < kb) (hsup : 0 < sup) (hw0 : 0 < w0) :
    sup / (kr + kb) + (w0 - sup / (kr + kb)) * exp ((-(kr + kb)) * 0) = w0 := by
  norm_num

/-- The change in fluorine content from the second to the third wafer, divided by the change from the first to the second, equals the factor q. -/
theorem drift_factor_from_three_wafers (w v q r0 r1 r2 : ℝ) (hw : 0 < w) (hv : 0 < v) (hq : 0 < q) (hne : r1 - r0 ≠ 0)
    (er0 : r0 = w + v) (er1 : r1 = w + v * q) (er2 : r2 = w + v * q ^ 2) :
    (r2 - r1) / (r1 - r0) = q := by
  subst er2 er1 er0
  field_simp
  ring

/-- The fluorine content of the first wafer minus that of the second, divided by 1 − q, equals the first wafer's excess v over the steady content. -/
theorem first_wafer_excess_from_two_wafers (w v q r0 r1 : ℝ) (hw : 0 < w) (hv : 0 < v) (hq : 0 < q) (hne : 1 - q ≠ 0)
    (er0 : r0 = w + v) (er1 : r1 = w + v * q) :
    (r0 - r1) / (1 - q) = v := by
  subst er1 er0
  field_simp
  ring

end FluorineCarryOverFromAChamber
